import Mathlib

/-!
# HCl conversion over liquid gallium: two-state cell and hydrogen pressure in a stream

Gaseous HCl reacts with pure liquid gallium, Ga(l) + HCl ⇌ GaCl + ½ H₂. The gases are ideal and in equilibrium, HCl and GaCl are the only chlorine carriers, and pressures are divided by 1 bar. The conversion is the fraction of chlorine present as GaCl.

In a fixed-volume cell, a reservoir holds the H₂ pressure at hh, and kk is the equilibrium constant. A chlorine atom has two states, HCl and GaCl, with relative weights 1 and kk/√hh. The auxiliary variable w multiplies the GaCl weight; its physical value is 1.

In a stream at constant total pressure q, hh is the inlet H₂ pressure, p the inlet HCl pressure and x the conversion. The reaction multiplies the number of gas molecules by s = 1 + x·p/(2q), so the outlet H₂ pressure is (hh + x·p/2)/s.
-/

open Real

namespace HclConversionOverLiquidGalliumTwo

/-- For positive kk and hh, the logarithm of the summed weights of the two chlorine states, ln(1 + w·kk/√hh), has the derivative kk/(kk + √hh) with respect to w at w = 1. This is the share of the GaCl state in the total weight. -/
theorem log_weight_sum_deriv_eq_gacl_fraction (kk hh : ℝ) (hkk : 0 < kk) (hhh : 0 < hh) :
    1 * deriv (fun w ↦ log (1 + w * kk / √hh)) 1 = kk / (kk + √hh) := by
  have hder : HasDerivAt (fun w ↦ log (1 + w * kk / √hh)) _ 1 :=
    ((((hasDerivAt_id' _).mul_const kk).div_const (√hh)).const_add 1).log (by positivity)
  rw [hder.deriv]
  field_simp
  ring

/-- For positive hh, p, q and x, the outlet H₂ pressure of the stream minus its inlet value hh equals (x·p/(2s))·(1 − hh/q), where s = 1 + x·p/(2q). -/
theorem stream_outlet_minus_inlet_hydrogen_pressure (hh p q x : ℝ) (hhh : 0 < hh) (hp : 0 < p) (hq : 0 < q) (hx : 0 < x) :
    (hh + x * p / 2) / (1 + x * p / (2 * q)) - hh = x * p / (2 * (1 + x * p / (2 * q))) * (1 - hh / q) := by
  field_simp
  ring

end HclConversionOverLiquidGalliumTwo
